import Mathlib

/-!
# Escape and recapture of hydrogen at a broken Si–H bond

A broken Si–H bond lies on a reflecting plane that bounds an unbounded half-space. Its reaction zone is a hemisphere of radius a. The released hydrogen atom starts at the hemisphere, with equal probability per unit area, and diffuses in the half-space with coefficient D. Only this bond can recapture it, at the rate k times the atom's probability density at the hemisphere, so k has the dimension volume per time.

In the first two theorems, r is the distance from the centre of the hemisphere, and the function of r is the probability density integrated over all times after the release. Ca is its value at r = a. In the last theorem, r is the distance from the centre at which an atom starts, and the function of r is the probability that the bond captures it.
-/

open Real

namespace EscapeAndRecaptureOfHydrogenAt

/-- For the time-integrated density Ca·a/r with Ca = 1/(2πDa + k), the net diffusive outflow through the hemisphere and the recapture probability k·Ca add up to one. -/
theorem escape_and_recapture_probabilities_sum_to_one (D a k Ca : ℝ) (hD : 0 < D) (ha : 0 < a) (hk : 0 < k)
    (eCa : Ca = 1 / (2 * π * D * a + k)) :
    (-2) * π * a ^ 2 * D * deriv (fun r ↦ 1 / (2 * π * D * a + k) * a / r) a + k * Ca = 1 := by
  subst eCa
  have hder : HasDerivAt (fun r ↦ 1 / (2 * π * D * a + k) * a / r) _ a :=
    (hasDerivAt_const _ (1 / (2 * π * D * a + k) * a)).fun_div (hasDerivAt_id' _) (by positivity)
  rw [hder.deriv]
  field_simp
  ring

/-- For the same time-integrated density, the net diffusive outflow through the hemisphere, which is the escape probability, equals 2πDa/(2πDa + k). -/
theorem escape_probability_from_outward_flux (D a k : ℝ) (hD : 0 < D) (ha : 0 < a) (hk : 0 < k) :
    (-2) * π * a ^ 2 * D * deriv (fun r ↦ 1 / (2 * π * D * a + k) * a / r) a = 2 * π * D * a / (2 * π * D * a + k) := by
  have hder : HasDerivAt (fun r ↦ 1 / (2 * π * D * a + k) * a / r) _ a :=
    (hasDerivAt_const _ (1 / (2 * π * D * a + k) * a)).fun_div (hasDerivAt_id' _) (by positivity)
  rw [hder.deriv]
  field_simp
  ring

/-- For the capture probability u(r) = k/(2πDa + k) · a/r, the derivative with respect to the starting distance r satisfies 2πa²D·u′(a) = k·(u(a) − 1) at the hemisphere. -/
theorem capture_probability_slope_at_hemisphere (D a k : ℝ) (hD : 0 < D) (ha : 0 < a) (hk : 0 < k) :
    2 * π * a ^ 2 * D * deriv (fun r ↦ k / (2 * π * D * a + k) * a / r) a = k * (k / (2 * π * D * a + k) * a / a - 1) := by
  have hder : HasDerivAt (fun r ↦ k / (2 * π * D * a + k) * a / r) _ a :=
    (hasDerivAt_const _ (k / (2 * π * D * a + k) * a)).fun_div (hasDerivAt_id' _) (by positivity)
  rw [hder.deriv]
  field_simp
  ring

end EscapeAndRecaptureOfHydrogenAt
